import Mathlib

/-!
# Misfit dislocations and strain in a diffused layer

A dopant changes the lattice spacing of a crystal whose undoped bulk is stress-free and sets the lateral length. x is the depth; y and z lie in the surface plane. Dislocations along z fully relieve the misfit along y, and lattice planes end only at them. L is the block length along y, d0 the undoped spacing of the planes perpendicular to y, and bb the magnitude of the Burgers vector component along y.

In the exponential profile, s0 is the surface concentration, w the decay length and q the linear misfit coefficient (strain per concentration). In the first-order theorem, q is instead the local misfit strain, g the magnitude of its depth derivative, and t a common scale factor for both.

The strain theorems concern a dislocation-free crystal free to bend, with misfit g·x, constant g and displacements u_x = g(x² − y² − z²)/2, u_y = gxy, u_z = gxz.
-/

open Real

namespace MisfitDislocationsAndStrainInA

/-- For an exponential dopant profile, the rate at which the number of lattice planes falls with depth, times d0/(L·bb), is the signed dislocation density. It equals the depth derivative of the misfit divided by bb and by the square of one plus the misfit. -/
theorem signed_dislocation_density_of_exponential_profile (x q s0 w bb L d0 : ℝ) (hx : 0 < x) (hq : 0 < q) (hs0 : 0 < s0) (hw : 0 < w)
    (hbb : 0 < bb) (hL : 0 < L) (hd0 : 0 < d0) :
    (-deriv (fun x ↦ L / (d0 * (1 + q * s0 * exp ((-x) / w)))) x) * d0 / (L * bb) = q * deriv (fun x ↦ s0 * exp ((-x) / w)) x / (bb * (1 + q * s0 * exp ((-x) / w)) ^ 2) := by
  have hder1 : HasDerivAt (fun x ↦ L / (d0 * (1 + q * s0 * exp ((-x) / w)))) _ x :=
    (hasDerivAt_const _ L).fun_div (((((hasDerivAt_id' _).fun_neg.div_const w).exp.const_mul (q * s0)).const_add 1).const_mul d0) (by positivity)
  have hder2 : HasDerivAt (fun x ↦ s0 * exp ((-x) / w)) _ x :=
    ((hasDerivAt_id' _).fun_neg.div_const w).exp.const_mul s0
  rw [hder1.deriv, hder2.deriv]
  field_simp
  ring

/-- When the misfit and its gradient are scaled together by t, the derivative of the dislocation density with respect to t at t = 0 is g/bb. -/
theorem first_order_dislocation_density (g q bb : ℝ) (hg : 0 < g) (hq : 0 < q) (hbb : 0 < bb) (hne : bb * (1 + 0 * q) ^ 2 ≠ 0) :
    deriv (fun t ↦ g * t / (bb * (1 + t * q) ^ 2)) 0 = g / bb := by
  have hder : HasDerivAt (fun t ↦ g * t / (bb * (1 + t * q) ^ 2)) _ 0 :=
    ((hasDerivAt_id' _).const_mul g).fun_div (((((hasDerivAt_id' _).mul_const q).const_add 1).fun_pow 2).const_mul bb) (by positivity)
  rw [hder.deriv]
  field_simp
  ring

/-- The normal strain along the depth, ∂u_x/∂x, equals the misfit g·x. -/
theorem normal_strain_x_eq_misfit (x y z g : ℝ) (hx : 0 < x) (hy : 0 < y) (hz : 0 < z) (hg : 0 < g) :
    deriv (fun x ↦ g * (x ^ 2 - y ^ 2 - z ^ 2) / 2) x = g * x := by
  have hder : HasDerivAt (fun x ↦ g * (x ^ 2 - y ^ 2 - z ^ 2) / 2) _ x :=
    (((((hasDerivAt_id' _).fun_pow 2).sub_const (y ^ 2)).sub_const (z ^ 2)).const_mul g).div_const 2
  rw [hder.deriv]
  ring

/-- The normal strain along y, ∂u_y/∂y, equals the misfit g·x. -/
theorem normal_strain_y_eq_misfit (x y g : ℝ) (hx : 0 < x) (hy : 0 < y) (hg : 0 < g) :
    deriv (fun y ↦ g * x * y) y = g * x := by
  have hder : HasDerivAt (fun y ↦ g * x * y) _ y :=
    (hasDerivAt_id' _).const_mul (g * x)
  rw [hder.deriv]
  ring

/-- The normal strain along z, ∂u_z/∂z, equals the misfit g·x. -/
theorem normal_strain_z_eq_misfit (x z g : ℝ) (hx : 0 < x) (hz : 0 < z) (hg : 0 < g) :
    deriv (fun z ↦ g * x * z) z = g * x := by
  have hder : HasDerivAt (fun z ↦ g * x * z) _ z :=
    (hasDerivAt_id' _).const_mul (g * x)
  rw [hder.deriv]
  ring

/-- The shear strain in the x–y plane, ∂u_x/∂y + ∂u_y/∂x, vanishes. -/
theorem shear_strain_xy_eq_zero (x y z g : ℝ) (hx : 0 < x) (hy : 0 < y) (hz : 0 < z) (hg : 0 < g) :
    deriv (fun y ↦ g * (x ^ 2 - y ^ 2 - z ^ 2) / 2) y + deriv (fun x ↦ g * x * y) x = 0 := by
  have hder1 : HasDerivAt (fun y ↦ g * (x ^ 2 - y ^ 2 - z ^ 2) / 2) _ y :=
    (((((hasDerivAt_id' _).fun_pow 2).const_sub (x ^ 2)).sub_const (z ^ 2)).const_mul g).div_const 2
  have hder2 : HasDerivAt (fun x ↦ g * x * y) _ x :=
    ((hasDerivAt_id' _).const_mul g).mul_const y
  rw [hder1.deriv, hder2.deriv]
  ring

/-- The shear strain in the x–z plane, ∂u_x/∂z + ∂u_z/∂x, vanishes. -/
theorem shear_strain_xz_eq_zero (x y z g : ℝ) (hx : 0 < x) (hy : 0 < y) (hz : 0 < z) (hg : 0 < g) :
    deriv (fun z ↦ g * (x ^ 2 - y ^ 2 - z ^ 2) / 2) z + deriv (fun x ↦ g * x * z) x = 0 := by
  have hder1 : HasDerivAt (fun z ↦ g * (x ^ 2 - y ^ 2 - z ^ 2) / 2) _ z :=
    ((((hasDerivAt_id' _).fun_pow 2).const_sub (x ^ 2 - y ^ 2)).const_mul g).div_const 2
  have hder2 : HasDerivAt (fun x ↦ g * x * z) _ x :=
    ((hasDerivAt_id' _).const_mul g).mul_const z
  rw [hder1.deriv, hder2.deriv]
  ring

end MisfitDislocationsAndStrainInA
